import Mathlib

/-!
# Ratios of the volume terms of a film island grown from a disc-shaped nucleus

A film nucleates on disc-shaped defects lying level with a flat, passivated surface. Growth starts on all defects at the first cycle, and each cycle advances the film surface by the same distance in every direction. In the theorems, y > 0 is the disc radius and x > 0 is the total distance the film surface has advanced; both are unscaled lengths.

An isolated island has a flat top at height x and a rim of quarter-circle profile, so its radius at height z is y + √(x² − z²). Adding up the circular slices gives its volume, taken here as given:

V = 2πx³/3 + π²yx²/2 + πy²x.

The first term is the hemisphere that a point nucleus would grow into. The second and third are the corrections of first and second order in y. The theorems give the ratios of successive terms.
-/

open Real

namespace RatiosOfTheVolumeTermsOf

/-- The island's volume term of first order in the disc radius, π²yx²/2, divided by the hemisphere volume 2πx³/3, equals 3πy/(4x). -/
theorem first_order_volume_term_to_hemisphere_ratio (x y : ℝ) (hx : 0 < x) (hy : 0 < y) :
    π ^ 2 * y * x ^ 2 / 2 / (2 * π * x ^ 3 / 3) = 3 * π * y / (4 * x) := by
  field_simp
  ring

/-- The island's volume term of second order in the disc radius, πy²x, divided by the first-order term π²yx²/2, equals 2y/(πx). -/
theorem second_order_to_first_order_volume_term_ratio (x y : ℝ) (hx : 0 < x) (hy : 0 < y) :
    π * y ^ 2 * x / (π ^ 2 * y * x ^ 2 / 2) = 2 * y / (π * x) := by
  field_simp

end RatiosOfTheVolumeTermsOf
